import Mathlib

/-!
# Unbonded strip beside a long ridge between two bonded wafers

A long rigid ridge of height hh and zero width holds two bonded wafers apart, leaving an unbonded strip of length ell on each side. The wafers are thin, initially flat, linear elastic plates without outside load; x is the distance from the ridge. The opening (upper minus lower displacement) is hh at the ridge and zero at the bond front x = ell, with zero slope at both ends unless stated otherwise. Ba and Bb are the bending stiffnesses of the upper and lower wafer, and Bs = Ba·Bb/(Ba + Bb) is their combined stiffness. k is the opening's second derivative in x, k1 the upper wafer's curvature, and k1 − k the lower wafer's. Moments and strip energies are per unit ridge length. At equilibrium, a front moment M satisfies M²/(2Bs) = bond energy per unit area. The theorems take Ba, Bb, Bs, k, hh and ell positive.
-/

open Real

namespace UnbondedStripBesideALongRidge

/-- At fixed relative curvature k, the bending energy per unit area, Ba·k1²/2 + Bb·(k1 − k)²/2, has zero derivative with respect to the upper wafer's curvature k1 at k1 = Bb·k/(Ba + Bb). -/
theorem bending_energy_stationary_at_curvature_split (Ba Bb k : ℝ) (hBa : 0 < Ba) (hBb : 0 < Bb) (hk : 0 < k) :
    deriv (fun k1 ↦ Ba * k1 ^ 2 / 2 + Bb * (k1 - k) ^ 2 / 2) (Bb * k / (Ba + Bb)) = 0 := by
  have hder : HasDerivAt (fun k1 ↦ Ba * k1 ^ 2 / 2 + Bb * (k1 - k) ^ 2 / 2) _ (Bb * k / (Ba + Bb)) :=
    ((((hasDerivAt_id' _).fun_pow 2).const_mul Ba).div_const 2).fun_add (((((hasDerivAt_id' _).sub_const k).fun_pow 2).const_mul Bb).div_const 2)
  rw [hder.deriv]
  field_simp
  ring

/-- When the upper wafer takes the curvature Bb·k/(Ba + Bb), the bending energy per unit area of the pair equals that of one plate with stiffness Ba·Bb/(Ba + Bb) and curvature k. -/
theorem bending_energy_at_split_eq_single_plate_energy (Ba Bb k : ℝ) (hBa : 0 < Ba) (hBb : 0 < Bb) (hk : 0 < k) :
    Ba * (Bb * k / (Ba + Bb)) ^ 2 / 2 + Bb * (Bb * k / (Ba + Bb) - k) ^ 2 / 2 = Ba * Bb / (Ba + Bb) * k ^ 2 / 2 := by
  field_simp
  ring

/-- The opening profile hh·(1 − x/ell)²·(1 + 2x/ell) has slope −3hh/(2ell) at the middle of the strip, x = ell/2. -/
theorem opening_slope_at_mid_strip (ell hh : ℝ) (hell : 0 < ell) (hhh : 0 < hh) :
    deriv (fun x ↦ hh * (1 - x / ell) ^ 2 * (1 + 2 * x / ell)) (ell / 2) = (-3) * hh / (2 * ell) := by
  have hder : HasDerivAt (fun x ↦ hh * (1 - x / ell) ^ 2 * (1 + 2 * x / ell)) _ (ell / 2) :=
    (((((hasDerivAt_id' _).div_const ell).const_sub 1).fun_pow 2).const_mul hh).fun_mul ((((hasDerivAt_id' _).const_mul 2).div_const ell).const_add 1)
  rw [hder.deriv]
  field_simp
  ring

/-- Minus the derivative of one strip's bending energy 6Bs·hh²/ell³ with respect to its length ell equals M²/(2Bs), where M = 6Bs·hh/ell² is the moment at the bond front. -/
theorem energy_release_rate_eq_front_bending_energy_density (ell hh Bs : ℝ) (hell : 0 < ell) (hhh : 0 < hh) (hBs : 0 < Bs) :
    -deriv (fun ell ↦ 6 * Bs * hh ^ 2 / ell ^ 3) ell = (6 * Bs * hh / ell ^ 2) ^ 2 / (2 * Bs) := by
  have hder : HasDerivAt (fun ell ↦ 6 * Bs * hh ^ 2 / ell ^ 3) _ ell :=
    (hasDerivAt_const _ (6 * Bs * hh ^ 2)).fun_div ((hasDerivAt_id' _).fun_pow 3) (by positivity)
  rw [hder.deriv]
  field_simp
  ring

/-- For the front moment M = 3Bs·hh/ell², which belongs to wafers that open to one side and turn freely at the ridge, the bending energy per unit area at the front, M²/(2Bs), equals 9Bs·hh²/(2ell⁴). -/
theorem front_bending_energy_density_for_free_rotation_at_ridge (ell hh Bs : ℝ) (hell : 0 < ell) (hhh : 0 < hh) (hBs : 0 < Bs) :
    (3 * Bs * hh / ell ^ 2) ^ 2 / (2 * Bs) = 9 * Bs * hh ^ 2 / (2 * ell ^ 4) := by
  field_simp
  ring

end UnbondedStripBesideALongRidge
